import Mathlib

/-!
# Reactive heat capacity of a dissociating gas: ideal mixture and hard-sphere virial coefficients

A gas is in equilibrium A₂ ⇌ A + A at fixed pressure p. The standard reaction enthalpy ΔH° and entropy ΔS° are constant and positive. Write t for the temperature, X = ΔH°/R, s = ΔS°/R and P = p/p°, with gas constant R and standard pressure p°. The equilibrium constant is Kt = exp(s − X/t). For an ideal mixture the degree of dissociation is taken as aT = √(Kt/(Kt + 4P)), and the reactive heat capacity per initial mole of A₂, divided by R, is X·d(aT)/dt.

Forces between particles are modelled by hard spheres of diameters s1 (molecule, index m) and s2 (atom, index a). The second virial coefficient per particle for a pair is Bᵢⱼ = (2π/3)·(mean diameter)³. The combination B_mm − 2B_ma + B_aa enters the first correction to the reactive heat capacity.
-/

open Real

namespace ReactiveHeatCapacityOfADissociating

/-- At fixed pressure, X times the temperature derivative of the ideal degree of dissociation, which is the reactive heat capacity divided by R, equals (X/t)²·aT(1 − aT²)/2. -/
theorem ideal_reactive_heat_capacity (P t X s Kt aT : ℝ) (hP : 0 < P) (ht : 0 < t) (hX : 0 < X) (hs : 0 < s)
    (eKt : Kt = exp (s - X / t)) (eaT : aT = √(Kt / (Kt + 4 * P))) :
    X * deriv (fun t ↦ √(exp (s - X / t) / (exp (s - X / t) + 4 * P))) t = (X / t) ^ 2 * (aT * (1 - aT ^ 2) / 2) := by
  subst eaT eKt
  have hder : HasDerivAt (fun t ↦ √(exp (s - X / t) / (exp (s - X / t) + 4 * P))) _ t :=
    ((((hasDerivAt_const _ X).fun_div (hasDerivAt_id' _) (by positivity)).const_sub s).exp.fun_div ((((hasDerivAt_const _ X).fun_div (hasDerivAt_id' _) (by positivity)).const_sub s).exp.add_const (4 * P)) (by positivity)).sqrt (by positivity)
  rw [hder.deriv]
  grind

/-- For hard spheres of diameters s1 and s2, the combination B_mm − 2B_ma + B_aa of second virial coefficients per particle equals (π/2)(s1 + s2)(s1 − s2)². -/
theorem hard_sphere_virial_combination_factorization (s1 s2 : ℝ) (hs1 : 0 < s1) (hs2 : 0 < s2) :
    2 * π / 3 * (s1 ^ 3 - 2 * ((s1 + s2) / 2) ^ 3 + s2 ^ 3) = π / 2 * (s1 + s2) * (s1 - s2) ^ 2 := by
  ring

end ReactiveHeatCapacityOfADissociating
